import Mathlib

/-!
# Approximate decoupling of the Dirac equation: an identity for the error bound and the cost of local decoupling

The Dirac equation for an electron in a potential V ≤ 0 is expanded in a finite basis with restricted kinetic balance. A matrix X maps large-component to small-component coefficients; a matrix R restores the metric. An approximate X changes the small component of normalised combinations of electronic solutions. The symbol et is η, the largest norm of this change; z is the norm of the change's electronic-branch part for one such combination.

For nn atoms with xx basis functions each, N = nn·xx. Counting only cubic terms, X and R are modelled to cost bb·N³ operations, with bb = 10κ + 25/3, where a Hermitian eigenproblem costs κ times its dimension cubed. Full construction of the two-component Hamiltonian adds six dense products of N³ operations each. Local construction builds X and R atom by atom and adds eight block products of N·nn·xx² operations each.
-/

open Real

namespace ApproximateDecouplingOfTheDiracEquation

/-- For a positive largest small-component error η and a positive norm z of the electronic-branch part, the difference η²(1 − z)² − (1 − η²)(η² − z²) equals the square (η² − z)². -/
theorem small_component_error_norms_square_identity (et z : ℝ) (het : 0 < et) (hz : 0 < z) :
    et ^ 2 * (1 - z) ^ 2 - (1 - et ^ 2) * (et ^ 2 - z ^ 2) = (et ^ 2 - z) ^ 2 := by
  ring

/-- For nn atoms with xx basis functions each and N = nn·xx, the full operation count (bb + 6)N³ divided by the local count bb·nn·xx³ + 8N·nn·xx² equals (bb + 6)nn²/(bb + 8nn), which does not depend on xx. -/
theorem full_to_local_cost_ratio_independent_of_atomic_basis_size (bb nn xx : ℝ) (hbb : 0 < bb) (hnn : 0 < nn) (hxx : 0 < xx) :
    (bb + 6) * (nn * xx) ^ 3 / (bb * nn * xx ^ 3 + 8 * (nn * xx) * nn * xx ^ 2) = (bb + 6) * nn ^ 2 / (bb + 8 * nn) := by
  field_simp

end ApproximateDecouplingOfTheDiracEquation
